import Mathlib

/-!
# Bromine etching of a deep silicon trench: floor etch rate and transmission probability

Bromine atoms etch the floor of a long silicon trench with vertical, inert, diffusely reflecting walls and fixed depth. The atoms do not collide with one another. The mouth and an open surface receive the same cosine-distributed flux, and the etch rate is proportional to the flux of reacting atoms, with the same factor on both surfaces. Unreacted atoms leave the floor uniformly, by the cosine law.

Here w is the probability that an entering atom reaches the floor before leaving through the mouth. The symbol s is the probability that an atom reacts on striking the floor or the open surface. Counting repeated landings gives the mean floor etch rate divided by the open-surface rate as R = w/(w + s − ws). The theorems take this expression as given.
-/

open Real

namespace BromineEtchingOfADeepSilicon

/-- For positive w and s and a nonzero denominator, the derivative of the relative etch rate R = w/(w + s − ws) with respect to the transmission probability w, at fixed reaction probability s, is s/(w + s − ws)². -/
theorem deriv_relative_etch_rate_wrt_transmission (w s : ℝ) (hw : 0 < w) (hs : 0 < s) (hne : w + s - w * s ≠ 0)
    (hne1 : (w + s - w * s) ^ 2 ≠ 0) :
    deriv (fun w ↦ w / (w + s - w * s)) w = s / (w + s - w * s) ^ 2 := by
  have hder : HasDerivAt (fun w ↦ w / (w + s - w * s)) _ w :=
    (hasDerivAt_id' _).fun_div (((hasDerivAt_id' _).add_const s).fun_sub ((hasDerivAt_id' _).mul_const s)) hne
  rw [hder.deriv]
  ring

/-- For positive w and s, the reciprocal of the relative etch rate, 1/R = (w + s − ws)/w, equals 1 + s(1/w − 1). -/
theorem reciprocal_relative_etch_rate_eq (w s : ℝ) (hw : 0 < w) (hs : 0 < s) :
    (w + s - w * s) / w = 1 + s * (1 / w - 1) := by
  field_simp
  ring

end BromineEtchingOfADeepSilicon
